import Mathlib

/-!
# Nickel transport across a molten Ni/Sn/Ni joint in a thermal gradient

Nickel dissolves from the intermetallic at the hot face of a planar molten tin gap, diffuses with constant diffusivity, without convection, and precipitates at the cold face.

Solubility: the assumed law is k1·exp(−B(1/Tv − 1/Tr)), with Tv the temperature, Tr the reference temperature, k1 the solubility at Tr, and B the heat of solution per atom divided by Boltzmann's constant.

Steady linear profile: y and k1 are the melt's nickel concentrations at the cold and hot faces, and k1 + k2 + 3 is the intermetallic's, exceeding k1 by k2 + 3. The cold layer grows at diffusivity/gap width times (k1 − y)/(k1 + k2 + 3 − y).

Travelling gap: x is position, t time, w the gap's constant speed, d nickel's diffusivity in the melt, k1 the melt's nickel concentration at the cold face x = w·t, and k2 the intermetallic's.
-/

open Real

namespace NickelTransportAcrossAMoltenNi

/-- The derivative of the solubility k1·exp(−B(1/Tv − 1/Tr)) with respect to the temperature Tv equals k1·B/Tr² at Tv = Tr. -/
theorem solubility_slope_at_reference_temperature (Tr B k1 : ℝ) (hTr : 0 < Tr) (hB : 0 < B) (hk1 : 0 < k1) :
    deriv (fun Tv ↦ k1 * exp ((-B) * (1 / Tv - 1 / Tr))) Tr = k1 * B / Tr ^ 2 := by
  have hder : HasDerivAt (fun Tv ↦ k1 * exp ((-B) * (1 / Tv - 1 / Tr))) _ Tr :=
    ((((hasDerivAt_const _ 1).fun_div (hasDerivAt_id' _) (by positivity)).sub_const (1 / Tr)).const_mul (-B)).exp.const_mul k1
  rw [hder.deriv]
  simp
  ring

/-- The concentration factor (k1 − y)/(k1 + k2 + 3 − y) of the growth speed has the derivative −(k2 + 3)/(k1 + k2 + 3 − y)² with respect to the cold-face concentration y, for positive k1, k2 and y and a nonzero denominator. -/
theorem growth_speed_factor_derivative_in_cold_face_concentration (k1 k2 y : ℝ) (hk1 : 0 < k1) (hk2 : 0 < k2) (hy : 0 < y) (hne : k1 + k2 + 3 - y ≠ 0)
    (hne1 : (k1 + k2 + 3 - y) ^ 2 ≠ 0) :
    deriv (fun y ↦ (k1 - y) / (k1 + k2 + 3 - y)) y = (-(k2 + 3)) / (k1 + k2 + 3 - y) ^ 2 := by
  have hder : HasDerivAt (fun y ↦ (k1 - y) / (k1 + k2 + 3 - y)) _ y :=
    ((hasDerivAt_id' _).const_sub k1).fun_div ((hasDerivAt_id' _).const_sub (k1 + k2 + 3)) hne
  rw [hder.deriv]
  ring

/-- The travelling concentration profile c = k2 − (k2 − k1)·exp(−w(x − w·t)/d) satisfies d·∂c/∂x = w·(k2 − c) for positive x, t and parameters. That is, the diffusivity times the concentration gradient equals the speed times the intermetallic's excess nickel concentration over the local melt. -/
theorem travelling_profile_satisfies_flux_balance (x t d w k1 k2 : ℝ) (hx : 0 < x) (ht : 0 < t) (hd : 0 < d) (hw : 0 < w) (hk1 : 0 < k1)
    (hk2 : 0 < k2) :
    d * deriv (fun x ↦ k2 - (k2 - k1) * exp ((-w) * (x - w * t) / d)) x = w * (k2 - (k2 - (k2 - k1) * exp ((-w) * (x - w * t) / d))) := by
  have hder : HasDerivAt (fun x ↦ k2 - (k2 - k1) * exp ((-w) * (x - w * t) / d)) _ x :=
    (((((hasDerivAt_id' _).sub_const (w * t)).const_mul (-w)).div_const d).exp.const_mul (k2 - k1)).const_sub k2
  rw [hder.deriv]
  field_simp
  ring

end NickelTransportAcrossAMoltenNi
